import Mathlib

/-!
# Electron correction to a manufactured source for boron diffusion in polysilicon

Boron at concentration C obeys ∂C/∂t = ∂/∂x(D ∂C/∂x) + S, with effective diffusivity D = D0 + D1 p/ni and constant D0, D1 and intrinsic carrier concentration ni. The source S is chosen so that C = A + B E cos(kx), with E = exp(−t/τ) and A > B > 0, is a solution. Boron is fully ionised and the only fixed charge; hole and electron concentrations satisfy p = C + n and np = ni².

With c = C/ni, the approximation p = C omits r = n/ni = (√(4 + c²) − c)/2; rc is the value of r at c. For large c, r ≈ 1/c, giving the first source correction ΔS₁ = D1 ni k² b(u + b)/(1 + bu)², where b = B E/A is the profile's relative amplitude and u = cos(kx).
-/

open Real

namespace ElectronCorrectionToAManufacturedSource

/-- For c > 0, the electron term r = (√(4 + c²) − c)/2 has derivative dr/dc = −r/√(4 + c²) with respect to the scaled boron concentration c. -/
theorem electron_term_deriv_wrt_scaled_boron_concentration (c rc : ℝ) (hc : 0 < c) (erc : rc = (√(4 + c ^ 2) - c) / 2) :
    deriv (fun c ↦ (√(4 + c ^ 2) - c) / 2) c = (-rc) / √(4 + c ^ 2) := by
  subst erc
  have hder : HasDerivAt (fun c ↦ (√(4 + c ^ 2) - c) / 2) _ c :=
    (((((hasDerivAt_id' _).fun_pow 2).const_add 4).sqrt (by positivity)).fun_sub (hasDerivAt_id' _)).div_const 2
  rw [hder.deriv]
  field_simp
  ring

/-- For b > 0 and u > 0, the scaled first source correction ΔS₁/(D1 ni k²) = b(u + b)/(1 + bu)² has derivative b(1 − 2b² − bu)/(1 + bu)³ with respect to u = cos(kx) at fixed b. -/
theorem scaled_first_source_correction_deriv_wrt_cosine (b u : ℝ) (hb : 0 < b) (hu : 0 < u) :
    deriv (fun u ↦ b * (u + b) / (1 + b * u) ^ 2) u = b * (1 - 2 * b ^ 2 - b * u) / (1 + b * u) ^ 3 := by
  have hder : HasDerivAt (fun u ↦ b * (u + b) / (1 + b * u) ^ 2) _ u :=
    (((hasDerivAt_id' _).add_const b).const_mul b).fun_div ((((hasDerivAt_id' _).const_mul b).const_add 1).fun_pow 2) (by positivity)
  rw [hder.deriv]
  field_simp
  ring

end ElectronCorrectionToAManufacturedSource
